import Mathlib

/-!
# Variance of the kill ratio from inspection and electrical test

Inspection flags missing contacts on semiconductor dies, and an electrical test then passes or fails each die. p0 and p1 are the pass probabilities of dies with no flag and with one flag; m0 and m1 are the numbers of dies in these two groups. The kill ratio is K = 1 − p1/p0, estimated from the observed yields. Die outcomes are taken as independent and the group sizes as fixed, so the observed yields have the binomial variances p0(1 − p0)/m0 and p1(1 − p1)/m1. "Variance" below means the leading-order variance of the estimated kill ratio for large counts.

Two symbols change meaning. x is the survival ratio p1/p0 = 1 − K, except in variance_expanded_in_kill_ratio, where x is K itself. g is the shape parameter h = p0 − (m1/m0)(1 − p0) in that theorem, and the group-size ratio m1/m0 in variance_split_into_kill_and_background_terms.
-/

open Real

namespace VarianceOfTheKillRatioFrom

/-- The squared derivatives of the kill ratio 1 − p1/p0 with respect to p1 and p0, each weighted by the binomial variance of the corresponding yield, add up to (p1/p0)² [(1 − p1)/(m1 p1) + (1 − p0)/(m0 p0)]. -/
theorem kill_ratio_variance_from_error_propagation (p1 p0 m1 m0 : ℝ) (hp1 : 0 < p1) (hp0 : 0 < p0) (hm1 : 0 < m1) (hm0 : 0 < m0) :
    (deriv (fun p1 ↦ 1 - p1 / p0) p1) ^ 2 * p1 * (1 - p1) / m1 + (deriv (fun p0 ↦ 1 - p1 / p0) p0) ^ 2 * p0 * (1 - p0) / m0 = (p1 / p0) ^ 2 * ((1 - p1) / (m1 * p1) + (1 - p0) / (m0 * p0)) := by
  have hder1 : HasDerivAt (fun p1 ↦ 1 - p1 / p0) _ p1 :=
    ((hasDerivAt_id' _).div_const p0).const_sub 1
  have hder2 : HasDerivAt (fun p0 ↦ 1 - p1 / p0) _ p0 :=
    ((hasDerivAt_const _ p1).fun_div (hasDerivAt_id' _) (by positivity)).const_sub 1
  rw [hder1.deriv, hder2.deriv]
  field_simp
  ring

/-- With p1 = x p0, the variance formula becomes x(1 − hx)/(m1 p0), where h = p0 − (m1/m0)(1 − p0). -/
theorem variance_in_terms_of_survival_ratio (p0 x m1 m0 : ℝ) (hp0 : 0 < p0) (hx : 0 < x) (hm1 : 0 < m1) (hm0 : 0 < m0) :
    x ^ 2 * ((1 - x * p0) / (m1 * x * p0) + (1 - p0) / (m0 * p0)) = x * (1 - (p0 - m1 / m0 * (1 - p0)) * x) / (m1 * p0) := by
  field_simp
  ring

/-- Multiplied by m1 p0, the variance is the quadratic (1 − g) − (1 − 2g)x − gx² in the kill ratio x. -/
theorem variance_expanded_in_kill_ratio (x g : ℝ) (hx : 0 < x) (hg : 0 < g) :
    (1 - x) * (1 - g * (1 - x)) = 1 - g - (1 - 2 * g) * x - g * x ^ 2 := by
  ring

/-- Multiplied by m1, the variance is the sum of the binomial term x(1 − x) and a background term proportional to 1/p0 − 1, the odds that a die is lost to other causes. -/
theorem variance_split_into_kill_and_background_terms (p0 x g : ℝ) (hp0 : 0 < p0) (hx : 0 < x) (hg : 0 < g) :
    x * (1 - (p0 - g * (1 - p0)) * x) / p0 = x * (1 - x) + (1 / p0 - 1) * x * (1 + g * x) := by
  field_simp
  ring

end VarianceOfTheKillRatioFrom
